import Mathlib

/-!
# Defect dissolution during a linear temperature ramp

After boron implantation into a semiconductor, defects hold a store of excess interstitials. During a linear temperature ramp they release it at a rate proportional to the Arrhenius factor exp(−er/t). Here t is the absolute temperature, and er is the activation energy of the release divided by Boltzmann's constant; both are positive.

The integral of the Arrhenius factor over temperature is approximated to leading order by (t²/er)·exp(−er/t), with the term at the starting temperature dropped. For a fixed initial store, the ramp rate at which the store runs out at temperature t is then proportional to t²·exp(−er/t). Its logarithm is 2 log t − er/t plus a constant. In the second theorem, t is this end temperature.
-/

open Real

namespace DefectDissolutionDuringALinearTemperature

/-- The derivative of the approximate Arrhenius integral (t²/er)·exp(−er/t) with respect to temperature is the Arrhenius factor exp(−er/t) times 1 + 2t/er. -/
theorem deriv_approximate_arrhenius_integral (t er : ℝ) (ht : 0 < t) (her : 0 < er) :
    deriv (fun t ↦ t ^ 2 / er * exp ((-er) / t)) t = (1 + 2 * t / er) * exp ((-er) / t) := by
  have hder : HasDerivAt (fun t ↦ t ^ 2 / er * exp ((-er) / t)) _ t :=
    (((hasDerivAt_id' _).fun_pow 2).div_const er).fun_mul ((hasDerivAt_const _ (-er)).fun_div (hasDerivAt_id' _) (by positivity)).exp
  rw [hder.deriv]
  field_simp
  ring

/-- The derivative of 2 log t − er/t, the logarithm of the ramp rate up to a constant, with respect to the end temperature t is (2 + er/t)/t. -/
theorem deriv_log_ramp_rate_wrt_end_temperature (t er : ℝ) (ht : 0 < t) (her : 0 < er) :
    deriv (fun t ↦ 2 * log t - er / t) t = (2 + er / t) / t := by
  have hder : HasDerivAt (fun t ↦ 2 * log t - er / t) _ t :=
    (((hasDerivAt_id' _).log (by positivity)).const_mul 2).fun_sub ((hasDerivAt_const _ er).fun_div (hasDerivAt_id' _) (by positivity))
  rw [hder.deriv]
  ring

end DefectDissolutionDuringALinearTemperature
